import Mathlib

/-!
# Current through a single-electron transistor at bias 3e/C_Σ

A normal-state metal island with total capacitance C_Σ lies between two tunnel junctions of equal capacitance and equal resistance R. The bias V = 3e/C_Σ is applied symmetrically, and the temperature tends to zero. Electrons tunnel sequentially, at the rate W/(e²R) for a positive energy gain W and at zero rate otherwise.

The symbol t is the fractional part of the gate charge in units of e. The island holds one of four successive electron numbers, labelled k = 0, 1, 2, 3. In units of e²/C_Σ, a forward hop gains 2 + t − k through the first junction, which raises k by one, and k − t through the second, which lowers it by one. The symbols p0, p1, p2, p3 are the unnormalised steady-state weights of the four states; their formulas enter as premises.
-/

open Real

namespace CurrentThroughASingleElectronTransistor

/-- The weights of the four charge states add up to 6[4 − t(1 − t)]. -/
theorem sum_of_charge_state_weights (t p0 p1 p2 p3 : ℝ) (ht : 0 < t) (ep0 : p0 = (1 - t) * (2 - t) * (3 - t))
    (ep1 : p1 = (2 + t) * (2 - t) * (3 - t)) (ep2 : p2 = (2 + t) * (1 + t) * (3 - t))
    (ep3 : p3 = (2 + t) * (1 + t) * t) :
    p0 + p1 + p2 + p3 = 6 * (4 - t * (1 - t)) := by
  subst ep3 ep2 ep1 ep0
  ring

/-- The mean current through the first junction, multiplied by the total resistance 2R, equals 2 + t(1 − t)/3 in units of e/C_Σ. -/
theorem current_times_total_resistance_eq (t p0 p1 p2 p3 : ℝ) (ht : 0 < t) (hne : p0 + p1 + p2 + p3 ≠ 0)
    (ep0 : p0 = (1 - t) * (2 - t) * (3 - t)) (ep1 : p1 = (2 + t) * (2 - t) * (3 - t))
    (ep2 : p2 = (2 + t) * (1 + t) * (3 - t)) (ep3 : p3 = (2 + t) * (1 + t) * t) :
    2 * ((2 + t) * p0 + (1 + t) * p1 + t * p2) / (p0 + p1 + p2 + p3) = 2 + t * (1 - t) / 3 := by
  subst ep3 ep2 ep1 ep0
  grind

end CurrentThroughASingleElectronTransistor
